import Mathlib

/-!
# Sub-Nernstian pH response of an oxide surface when the titrant changes the ionic strength

An oxide surface exchanges protons with an ideal NaCl solution; the countercharge forms a Gouy–Chapman layer behind a Stern layer. Adding HCl or NaOH changes both pH and the bulk cation density n, giving the surface potential the pH slope s = −Ss(1−rr·q)/(1+rr), against −Ss/(1+rr) at constant n.

Ss = (kT/e)·ln10 is the Nernst slope, and rr = Ss·C/(eB), with C the differential double-layer capacitance and B the intrinsic proton buffer capacity. sg is the surface charge density and nn = 8εkTn, with ε the permittivity. The diffuse-layer potential drop in units of kT/e is y = 2·arsinh(sg/√nn), and ts = tanh(y/2). Finally q = f·ts, where f = −(d ln n/dpH)/ln10. In acid f = z/(1+z), with z the bulk ratio of H⁺ to NaCl. The theorems take nn, sg, Ss, rr, ts and q positive.
-/

open Real

namespace SubNernstianPhResponseOfAn

/-- At fixed ionic strength, the derivative of the reduced diffuse-layer potential drop y = 2·arsinh(sg/√nn) with respect to the surface charge density is 2/(√nn·cosh(y/2)). -/
theorem diffuse_layer_potential_deriv_wrt_charge (nn sg : ℝ) (hnn : 0 < nn) (hsg : 0 < sg) :
    deriv (fun sg ↦ 2 * arsinh (sg / √nn)) sg = 2 / (√nn * cosh (arsinh (sg / √nn))) := by
  have hder : HasDerivAt (fun sg ↦ 2 * arsinh (sg / √nn)) _ sg :=
    ((hasDerivAt_id' _).div_const (√nn)).arsinh.const_mul 2
  rw [hder.deriv]
  simp
  ring

/-- In acid, with rr and ts held fixed, the derivative of the pH slope s with respect to the acid-to-salt ratio z is Ss·rr·ts/(1+rr) at z = 0. -/
theorem first_order_slope_correction_in_acid (Ss rr ts : ℝ) (hSs : 0 < Ss) (hrr : 0 < rr) (hts : 0 < ts) :
    deriv (fun z ↦ (-Ss) * (1 - rr * ts * z / (1 + z)) / (1 + rr)) 0 = Ss * rr * ts / (1 + rr) := by
  have hder : HasDerivAt (fun z ↦ (-Ss) * (1 - rr * ts * z / (1 + z)) / (1 + rr)) _ 0 :=
    (((((hasDerivAt_id' _).const_mul (rr * ts)).fun_div ((hasDerivAt_id' _).const_add 1) (by positivity)).const_sub 1).const_mul (-Ss)).div_const (1 + rr)
  rw [hder.deriv]
  ring

/-- For the ratio −s/Ss = (1−rr·q)/(1+rr), the squared denominator minus the squared numerator factors as rr·(1+q)·(2+rr·(1−q)). -/
theorem slope_ratio_difference_of_squares_factorization (rr q : ℝ) (hrr : 0 < rr) (hq : 0 < q) :
    (1 + rr) ^ 2 - (1 - rr * q) ^ 2 = rr * (1 + q) * (2 + rr * (1 - q)) := by
  ring

/-- The shortfall Ss + s from the Nernst slope equals its value at constant ionic strength, Ss·rr/(1+rr), multiplied by 1+q. -/
theorem shortfall_from_nernst_slope (Ss rr q : ℝ) (hSs : 0 < Ss) (hrr : 0 < rr) (hq : 0 < q) :
    Ss - Ss * (1 - rr * q) / (1 + rr) = Ss * rr * (1 + q) / (1 + rr) := by
  field_simp
  ring

/-- Reading the slope s with the formula for constant ionic strength gives the apparent value (1+rr)/(1−rr·q) − 1 in place of rr. When this value and 1−rr·q are nonzero, rr divided by it, which is the ratio of apparent to true buffer capacity, equals (1−rr·q)/(1+q). -/
theorem apparent_to_true_buffer_capacity_ratio (rr q : ℝ) (hrr : 0 < rr) (hq : 0 < q) (hne : (1 + rr) / (1 - rr * q) - 1 ≠ 0)
    (hne1 : 1 - rr * q ≠ 0) :
    rr / ((1 + rr) / (1 - rr * q) - 1) = (1 - rr * q) / (1 + q) := by
  grind

end SubNernstianPhResponseOfAn
